import Mathlib

/-!
# Drain share of the channel charge in a transistor with a mobility step

An n-channel transistor of constant width has mobility rs·μ₀ over the fraction ls of its length next to the source, and μ₀ elsewhere. The drain charge is the channel charge weighted with g(x), the fraction of the zero-drain-bias channel resistance lying between the source and x. The total resistance is D = ls/rs + 1 − ls times that of a uniform channel of mobility μ₀. At the step, g = ls/(rs·D), and bs = (1 − ls)/D is 1 − g there. In a slow gate ramp with source and drain grounded, the asymmetry of their currents, (I_D − I_S)/(I_D + I_S), equals ls/(rs·D) − ls. The quasi-static pinch-off charges, taken as given, assume a grounded source and electron charge per area of magnitude C(U − V), with capacitance per area C, gate overdrive U and channel voltage V. C₀ is C times the gated area.
-/

open Real

namespace DrainShareOfTheChannelCharge

/-- At the mobility step, the weight ls/(rs·D) minus the linear weight ls equals ls(1 − ls)(1 − rs)/(ls + rs(1 − ls)). -/
theorem weight_at_step_minus_linear_weight (rs ls : ℝ) (hrs : 0 < rs) (hls : 0 < ls) (hne : rs * (ls / rs + 1 - ls) ≠ 0)
    (hne1 : ls + rs * (1 - ls) ≠ 0) :
    ls / (rs * (ls / rs + 1 - ls)) - ls = ls * (1 - ls) * (1 - rs) / (ls + rs * (1 - ls)) := by
  grind

/-- The expression ls(1 − ls)(1 − rs)/(ls + rs(1 − ls)) for the gate-ramp asymmetry equals (1 − ls)(D − 1)/D, where D − 1 = ls/rs − ls. -/
theorem ramp_asymmetry_in_terms_of_resistance_factor (rs ls : ℝ) (hrs : 0 < rs) (hls : 0 < ls) (hne : ls + rs * (1 - ls) ≠ 0)
    (hne1 : ls / rs + 1 - ls ≠ 0) :
    ls * (1 - ls) * (1 - rs) / (ls + rs * (1 - ls)) = (1 - ls) * (ls / rs - ls) / (ls / rs + 1 - ls) := by
  field_simp
  ring

/-- The ratio of the pinch-off expressions for the drain charge and the channel charge, both in units of −C₀UD, equals the uniform-channel share 2/5 plus (3/5)(1 − rs)(1 − bs)(√bs)³/(rs + (1 − rs)(√bs)³). -/
theorem drain_share_at_pinch_off (rs bs : ℝ) (hrs : 0 < rs) (hbs : 0 < bs) (hne : 2 / 3 * (rs + (1 - rs) * (√bs) ^ 3) ≠ 0)
    (hne1 : rs + (1 - rs) * (√bs) ^ 3 ≠ 0) :
    (4 * rs / 15 + (1 - rs) * (2 / 3 * (√bs) ^ 3 - 2 / 5 * (√bs) ^ 5)) / (2 / 3 * (rs + (1 - rs) * (√bs) ^ 3)) = 2 / 5 + 3 / 5 * (1 - rs) * (1 - bs) * (√bs) ^ 3 / (rs + (1 - rs) * (√bs) ^ 3) := by
  field_simp
  rw [Real.sq_sqrt (by positivity)]
  ring

end DrainShareOfTheChannelCharge
